import Mathlib

/-!
# Site variance and Au–Au pairs in partially ordered Cu₃Au

In Cu₃Au, Au and Cu atoms share the sites of a rigid L1₂ lattice. One quarter of the sites are Au sites and three quarters are Cu sites. The long-range order parameter is s, taken to be positive. The probability of finding an Au atom is rs = (1 + 3s)/4 on an Au site and ws = (1 − s)/4 on a Cu site.

The occupation of a site is 1 for Au and 0 for Cu, so its variance is rs(1 − rs) on an Au site and ws(1 − ws) on a Cu site. Per atom, the lattice has three nearest-neighbour bonds between an Au site and a Cu site, and three between two Cu sites. For the pair count, the occupations of neighbouring sites are assumed to be uncorrelated.
-/

open Real

namespace SiteVarianceAndAuAuPairs

/-- The variance of the site occupation, averaged over all lattice sites, is 3(1 − s²)/16. -/
theorem mean_site_variance_eq (s rs ws : ℝ) (hs : 0 < s) (ers : rs = (1 + 3 * s) / 4) (ews : ws = (1 - s) / 4) :
    rs * (1 - rs) / 4 + 3 * ws * (1 - ws) / 4 = 3 * (1 - s ^ 2) / 16 := by
  subst ews ers
  ring

/-- With uncorrelated occupations, the expected number of nearest-neighbour Au–Au pairs per atom is 3(1 − s²)/8. -/
theorem uncorrelated_au_au_pairs_per_atom_eq (s rs ws : ℝ) (hs : 0 < s) (ers : rs = (1 + 3 * s) / 4) (ews : ws = (1 - s) / 4) :
    3 * rs * ws + 3 * ws ^ 2 = 3 * (1 - s ^ 2) / 8 := by
  subst ews ers
  ring

end SiteVarianceAndAuAuPairs
